import Mathlib

/-!
# Sessile drop: profile curvature, cap areas and work of adhesion

A liquid drop, round as seen from above, rests on a flat, rigid solid; gravity is left out.

The first theorem concerns a surface of revolution whose profile is a circular arc of curvature b, with its centre at distance d from the axis. s is the arc length from the point where the profile is horizontal, b·s the angle by which it has turned from the horizontal, and rad the distance from the axis at s. The principal curvatures are b and sin(b·s)/rad.

In the other two, the drop is a spherical cap of radius R with contact angle θ, measured through the liquid. x is cos θ, taken positive, g the liquid–vapour surface tension, and t the cap height divided by the base radius. The work of adhesion per unit area is 2g/(1 + t²).
-/

open Real

namespace SessileDropProfileCurvatureCapAreas

/-- For a circular-arc profile, the derivative with respect to arc length of the distance from the axis times the sine of the turning angle equals that distance times the sum of the principal curvatures times the cosine of the turning angle. -/
theorem deriv_radius_mul_sin_eq_radius_mul_curvature_sum_mul_cos (s b d rad : ℝ) (hs : 0 < s) (hb : 0 < b) (hd : 0 < d) (hne : rad ≠ 0)
    (erad : rad = sin (b * s) / b + d) :
    deriv (fun s ↦ (sin (b * s) / b + d) * sin (b * s)) s = rad * (b + sin (b * s) / rad) * cos (b * s) := by
  subst erad
  have hder : HasDerivAt (fun s ↦ (sin (b * s) / b + d) * sin (b * s)) _ s :=
    ((((hasDerivAt_id' _).const_mul b).sin.div_const b).add_const d).fun_mul ((hasDerivAt_id' _).const_mul b).sin
  rw [hder.deriv]
  grind

/-- In units of πR², the free area of the cap minus cos θ times its wetted area equals (1 − cos θ)²(2 + cos θ). -/
theorem free_area_sub_cos_mul_wetted_area_factored (x : ℝ) (hx : 0 < x) :
    2 * (1 - x) - x * (1 - x ^ 2) = (1 - x) ^ 2 * (2 + x) := by
  ring

/-- At fixed surface tension, the logarithmic derivative of the work of adhesion with respect to the logarithm of the height-to-base-radius ratio t is −2t²/(1 + t²). -/
theorem log_sensitivity_of_adhesion_work_to_height_ratio (g t : ℝ) (hg : 0 < g) (ht : 0 < t) :
    t * deriv (fun t ↦ log (2 * g / (1 + t ^ 2))) t = (-2) * t ^ 2 / (1 + t ^ 2) := by
  have hder : HasDerivAt (fun t ↦ log (2 * g / (1 + t ^ 2))) _ t :=
    ((hasDerivAt_const _ (2 * g)).fun_div (((hasDerivAt_id' _).fun_pow 2).const_add 1) (by positivity)).log (by positivity)
  rw [hder.deriv]
  field_simp
  ring

end SessileDropProfileCurvatureCapAreas
